import Mathlib

/-!
# Simon diffusion in a magnetised plasma with short-circuited field lines

A quasineutral plasma of electrons and singly charged positive ions lies in a uniform magnetic field of strength Bs between metal plates that short-circuit the field lines, so there is no electric field across the magnetic field. Temperatures are uniform, and momentum is lost only to a neutral gas at rest, with constant collision frequencies. Inertia is neglected, and there is no ionisation or recombination in the volume considered.

The positive mobilities of ions and electrons are ui and ue; ti and te are their temperatures in energy units divided by the elementary charge. The diffusion coefficients are sDi and sDe along the field, sDip and sDep across it. Eliminating the axial electric field from the two continuity equations leaves one diffusion equation for the density, with coefficient sDa along the field and sDS (the Simon coefficient) across it.
-/

open Real

namespace SimonDiffusionInAMagnetisedPlasma

/-- The Simon coefficient divided by the ions' diffusion coefficient across the field equals (1 + ρ)/(1 + ui/ue). Here ρ is the temperature ratio te/ti times (1 + (ui·Bs)²)/(1 + (ue·Bs)²). -/
theorem simon_coefficient_div_ion_perp_coefficient (ui ue ti te Bs sDe sDep sDi sDip sDS : ℝ) (hui : 0 < ui) (hue : 0 < ue) (hti : 0 < ti)
    (hte : 0 < te) (hBs : 0 < Bs) (esDe : sDe = ue * te)
    (esDep : sDep = sDe / (1 + (ue * Bs) ^ 2)) (esDi : sDi = ui * ti)
    (esDip : sDip = sDi / (1 + (ui * Bs) ^ 2))
    (esDS : sDS = (ui * sDep + ue * sDip) / (ui + ue)) :
    sDS / sDip = (1 + te / ti * (1 + (ui * Bs) ^ 2) / (1 + (ue * Bs) ^ 2)) / (1 + ui / ue) := by
  subst esDS esDip esDi esDep esDe
  field_simp
  ring

/-- The ratio of the Simon coefficient to the combined coefficient along the field is the temperature-weighted mean of the ion and electron factors 1/(1 + (ui·Bs)²) and 1/(1 + (ue·Bs)²). -/
theorem simon_coefficient_div_axial_coefficient (ui ue ti te Bs sDe sDep sDi sDip sDS sDa : ℝ) (hui : 0 < ui) (hue : 0 < ue)
    (hti : 0 < ti) (hte : 0 < te) (hBs : 0 < Bs) (esDe : sDe = ue * te)
    (esDep : sDep = sDe / (1 + (ue * Bs) ^ 2)) (esDi : sDi = ui * ti)
    (esDip : sDip = sDi / (1 + (ui * Bs) ^ 2))
    (esDS : sDS = (ui * sDep + ue * sDip) / (ui + ue))
    (esDa : sDa = (ui * sDe + ue * sDi) / (ui + ue)) :
    sDS / sDa = (ti / (1 + (ui * Bs) ^ 2) + te / (1 + (ue * Bs) ^ 2)) / (ti + te) := by
  subst esDa esDS esDip esDi esDep esDe
  field_simp
  ring

end SimonDiffusionInAMagnetisedPlasma
